import Mathlib

/-!
# Identities behind the Hall–Post bound for a Morse pair potential

The Hall–Post bound limits from below the internal energy of N identical nonrelativistic particles of mass m with pair forces. It writes the internal kinetic energy as a sum over pairs, each with reduced mass μ = Nm/4. Here x1, x2, x3, x4 are real numbers standing for one Cartesian component of four particles' momenta (or positions).

The pair potential is the Morse potential D(yy² − 2yy), with depth D, pair distance r, equilibrium distance r0, inverse range aa and yy = exp(−aa(r − r0)). The dimensionless well strength is lam = √(2μD)/(ħ·aa). The pair energy is bounded by completing a square with the function Wm = aa(sg − lam·yy), where sg is a constant, chosen as lam − 1/2 when lam > 1/2. The associated radial function is u0 = exp(−sg·aa(r − r0) − lam·yy). Derivatives are taken with respect to r; r, r0, aa, lam and sg are positive.
-/

open Real

namespace IdentitiesBehindTheHallPostBound

/-- For one Cartesian component of the momenta (or positions) of four particles, the sum of the squared differences over the six pairs equals four times the sum of the squares minus the square of the total. -/
theorem four_particle_sum_of_squared_pair_differences (x1 x2 x3 x4 : ℝ) :
    (x1 - x2) ^ 2 + (x1 - x3) ^ 2 + (x1 - x4) ^ 2 + (x2 - x3) ^ 2 + (x2 - x4) ^ 2 + (x3 - x4) ^ 2 = 4 * (x1 ^ 2 + x2 ^ 2 + x3 ^ 2 + x4 ^ 2) - (x1 + x2 + x3 + x4) ^ 2 := by
  ring

/-- The function Wm = aa(sg − lam·yy) satisfies Wm² − dWm/dr = aa²(sg² + lam²·yy² − (2sg + 1)·lam·yy), a quadratic in the Morse variable yy. -/
theorem morse_w_squared_minus_derivative (r r0 lam sg aa yy Wm : ℝ) (hr : 0 < r) (hr0 : 0 < r0) (hlam : 0 < lam) (hsg : 0 < sg)
    (haa : 0 < aa) (eyy : yy = exp ((-aa) * (r - r0))) (eWm : Wm = aa * (sg - lam * yy)) :
    Wm ^ 2 - deriv (fun r ↦ aa * (sg - lam * exp ((-aa) * (r - r0)))) r = aa ^ 2 * (sg ^ 2 + lam ^ 2 * yy ^ 2 - (2 * sg + 1) * lam * yy) := by
  subst eWm eyy
  have hder : HasDerivAt (fun r ↦ aa * (sg - lam * exp ((-aa) * (r - r0)))) _ r :=
    (((((hasDerivAt_id' _).sub_const r0).const_mul (-aa)).exp.const_mul lam).const_sub sg).const_mul aa
  rw [hder.deriv]
  ring

/-- The logarithmic derivative (du0/dr)/u0 of the radial function u0 = exp(−sg·aa(r − r0) − lam·yy) equals −Wm. -/
theorem morse_radial_function_log_derivative_eq_neg_w (r r0 lam sg aa yy Wm u0 : ℝ) (hr : 0 < r) (hr0 : 0 < r0) (hlam : 0 < lam) (hsg : 0 < sg)
    (haa : 0 < aa) (eyy : yy = exp ((-aa) * (r - r0))) (eWm : Wm = aa * (sg - lam * yy))
    (eu0 : u0 = exp ((-sg) * aa * (r - r0) - lam * yy)) :
    deriv (fun r ↦ exp ((-sg) * aa * (r - r0) - lam * exp ((-aa) * (r - r0)))) r / u0 = -Wm := by
  subst eu0 eWm eyy
  have hder : HasDerivAt (fun r ↦ exp ((-sg) * aa * (r - r0) - lam * exp ((-aa) * (r - r0)))) _ r :=
    ((((hasDerivAt_id' _).sub_const r0).const_mul ((-sg) * aa)).fun_sub ((((hasDerivAt_id' _).sub_const r0).const_mul (-aa)).exp.const_mul lam)).exp
  rw [hder.deriv]
  field_simp
  ring

end IdentitiesBehindTheHallPostBound
